import Mathlib

/-!
# Resonant power of a velocity-damped vibration harvester with an electrostatic comb

A mass ms on a linear spring sits in a frame with acceleration As·cos(ws·t). Its relative velocity is opposed by a mechanical damper (damping ratio zm, coefficient c = 2·ms·ws·zm) and an electrical damper (damping ratio rs·zm). Two steady-state results are taken as given. At resonance, the mean electrical power is ms·(rs·zm)·As²/(4·ws·(rs·zm + zm)²). At displacement amplitude Z, the mean electrical power is at most ms·As·ws·Z/2 − c·ws²·Z²/2. The power limit is Pmax = ms·As²/(16·zm·ws).

The transducer is a comb capacitor in series with a bias source Vs and a load resistor carrying voltage us. Its capacitance is Cs + Cps·zs, where zs is the displacement from the biased equilibrium, Cs the capacitance there (including stray capacitance), and Cps the derivative of capacitance with respect to displacement. The theorems assume all variables positive, including zs and us.
-/

open Real

namespace ResonantPowerOfAVelocityDamped

/-- For a positive ratio rs of electrical to mechanical damping, the factor 4·rs/(1 + rs)² equals 1 − ((1 − rs)/(1 + rs))². -/
theorem damping_match_factor_eq_one_sub_square (rs : ℝ) (hrs : 0 < rs) :
    4 * rs / (1 + rs) ^ 2 = 1 - ((1 - rs) / (1 + rs)) ^ 2 := by
  field_simp
  ring

/-- The mean electrical power at resonance, with electrical damping ratio rs·zm, equals Pmax times the factor 1 − ((1 − rs)/(1 + rs))². -/
theorem resonant_power_eq_limit_mul_match_factor (ms As ws zm rs : ℝ) (hms : 0 < ms) (hAs : 0 < As) (hws : 0 < ws) (hzm : 0 < zm)
    (hrs : 0 < rs) :
    ms * (rs * zm) * As ^ 2 / (4 * ws * (rs * zm + zm) ^ 2) = ms * As ^ 2 / (16 * zm * ws) * (1 - ((1 - rs) / (1 + rs)) ^ 2) := by
  field_simp
  ring

/-- The charge on the comb, its capacitance Cs + Cps·zs times its voltage Vs − us, expands into the static charge Cs·Vs, the linear terms Cps·Vs·zs and −Cs·us, and the cross term −Cps·zs·us. -/
theorem comb_charge_expansion (Cs Cps Vs zs us : ℝ) (hCs : 0 < Cs) (hCps : 0 < Cps) (hVs : 0 < Vs) (hzs : 0 < zs)
    (hus : 0 < us) :
    (Cs + Cps * zs) * (Vs - us) = Cs * Vs + Cps * Vs * zs - Cs * us - Cps * zs * us := by
  ring

/-- At the displacement amplitude Z = As/(4·zm·ws²), the power bound ms·As·ws·Z/2 − c·ws²·Z²/2, with c = 2·ms·ws·zm, equals Pmax. -/
theorem power_bound_at_optimal_amplitude_eq_limit (ms As ws zm : ℝ) (hms : 0 < ms) (hAs : 0 < As) (hws : 0 < ws) (hzm : 0 < zm) :
    ms * As * ws * (As / (4 * zm * ws ^ 2)) / 2 - 2 * ms * ws * zm * ws ^ 2 * (As / (4 * zm * ws ^ 2)) ^ 2 / 2 = ms * As ^ 2 / (16 * zm * ws) := by
  field_simp
  ring

end ResonantPowerOfAVelocityDamped
